import Mathlib

/-!
# Work-function change of a depolarising dipole layer

Electropositive adsorbates on a metal form a square lattice of equal point dipoles with their positive ends towards the vacuum. Each moment responds linearly to the field of the other dipoles, so at areal density n it is μ = μ0/(1 + S a n^(3/2)). Here μ0 > 0 is the moment at vanishing density, a > 0 the polarisability volume, and S the sum of (i² + j²)^(−3/2) over all integer pairs except (0, 0). The layer changes the work function by ΔΦ = −e n μ/ε0, which has its minimum ΔΦ_min at the density n_min.

In the first theorem, x is the density n and kk is the product S a. In the second, x is the ratio n/n_min. In both, (√x)³ is x^(3/2).
-/

open Real

namespace WorkFunctionChangeOfADepolarising

/-- At positive density, the work-function lowering −ΔΦ, divided by the constant e μ0/ε0, has the derivative (1 − s/2)/(1 + s)² with respect to density, where s = S a n^(3/2). -/
theorem deriv_scaled_work_function_lowering (x kk : ℝ) (hx : 0 < x) (hkk : 0 < kk) :
    deriv (fun x ↦ x / (1 + kk * (√x) ^ 3)) x = (1 - kk * (√x) ^ 3 / 2) / (1 + kk * (√x) ^ 3) ^ 2 := by
  have hder : HasDerivAt (fun x ↦ x / (1 + kk * (√x) ^ 3)) _ x :=
    (hasDerivAt_id' _).fun_div (((((hasDerivAt_id' _).sqrt (by positivity)).fun_pow 3).const_mul kk).const_add 1) (by positivity)
  rw [hder.deriv]
  grind

/-- The ratio ΔΦ/ΔΦ_min = 3x/(1 + 2x^(3/2)) has the derivative 3(1 − x^(3/2))/(1 + 2x^(3/2))² with respect to the relative density x = n/n_min, for x > 0. -/
theorem deriv_work_function_change_relative_to_minimum (x : ℝ) (hx : 0 < x) :
    deriv (fun x ↦ 3 * x / (1 + 2 * (√x) ^ 3)) x = 3 * (1 - (√x) ^ 3) / (1 + 2 * (√x) ^ 3) ^ 2 := by
  have hder : HasDerivAt (fun x ↦ 3 * x / (1 + 2 * (√x) ^ 3)) _ x :=
    ((hasDerivAt_id' _).const_mul 3).fun_div (((((hasDerivAt_id' _).sqrt (by positivity)).fun_pow 3).const_mul 2).const_add 1) (by positivity)
  rw [hder.deriv]
  grind

end WorkFunctionChangeOfADepolarising
